import Mathlib

/-!
# Wronskians in the Darboux–Crum construction of reflectionless wells

The Darboux–Crum transformation changes u in −ψ″ + uψ = εψ into u − 2(ln|W|)″, where W is the Wronskian of chosen seed solutions. Starting from u = 0, the seeds cosh(ka·z), sinh(kb·z), cosh(kc·z), with position z and 0 < ka < kb < kc, give a reflectionless well with levels −ka², −kb², −kc². Their Wronskian is taken as given: one quarter of a sum of four hyperbolic cosines.

For ka, kb, kc = 1, 2, 3 and dimensionless position x, p1 = sinh x/cosh³x and p2 = (4 sinh²x − 1)/cosh³x are taken as the unnormalised first and second excited states. Gp = p1·p2′ − p1′·p2, with primes denoting d/dx, is their Wronskian, which enters when this adjacent pair of levels is deleted. Gs is the closed form (1 + 4 sinh²x)/cosh⁵x.
-/

open Real

namespace WronskiansInTheDarbouxCrumConstruction

/-- For every real x, the Wronskian of sinh x/cosh³x and (4 sinh²x − 1)/cosh³x equals (1 + 4 sinh²x)/cosh⁵x. -/
theorem adjacent_pair_wronskian_closed_form (x p1 p2 Gp Gs : ℝ) (ep1 : p1 = sinh x / (cosh x) ^ 3)
    (ep2 : p2 = (4 * (sinh x) ^ 2 - 1) / (cosh x) ^ 3)
    (eGp : Gp = p1 * deriv (fun x ↦ (4 * (sinh x) ^ 2 - 1) / (cosh x) ^ 3) x - deriv (fun x ↦ sinh x / (cosh x) ^ 3) x * p2)
    (eGs : Gs = (1 + 4 * (sinh x) ^ 2) / (cosh x) ^ 5) :
    Gp = Gs := by
  subst eGs eGp ep2 ep1
  have hder1 : HasDerivAt (fun x ↦ (4 * (sinh x) ^ 2 - 1) / (cosh x) ^ 3) _ x :=
    ((((hasDerivAt_id' _).sinh.fun_pow 2).const_mul 4).sub_const 1).fun_div ((hasDerivAt_id' _).cosh.fun_pow 3) (by positivity)
  have hder2 : HasDerivAt (fun x ↦ sinh x / (cosh x) ^ 3) _ x :=
    (hasDerivAt_id' _).sinh.fun_div ((hasDerivAt_id' _).cosh.fun_pow 3) (by positivity)
  rw [hder1.deriv, hder2.deriv]
  field_simp
  ring

/-- For positive ka, kb and kc, the four-term hyperbolic cosine expression for the three-seed Wronskian W takes the value kb·(kc² − ka²) at the centre of the well, z = 0. -/
theorem three_seed_wronskian_at_centre (ka kb kc : ℝ) (hka : 0 < ka) (hkb : 0 < kb) (hkc : 0 < kc) :
    ((kb - ka) * (kc - ka) * (kc - kb) * cosh ((ka + kb + kc) * 0) + (kb + ka) * (kc + ka) * (kc - kb) * cosh ((kb + kc - ka) * 0) + (kb + ka) * (kc - ka) * (kc + kb) * cosh ((ka + kc - kb) * 0) + (kb - ka) * (kc + ka) * (kc + kb) * cosh ((ka + kb - kc) * 0)) / 4 = kb * (kc ^ 2 - ka ^ 2) := by
  simp
  ring

end WronskiansInTheDarbouxCrumConstruction
